import Mathlib

/-!
# Shadow potential and kernel of a two-site charge model

A metal–oxygen pair at fixed separation carries charges ±q. Omitting q-independent terms, its energy is −chi·q + eta·q²/2 − gam·q² (electronegativity difference chi > 0, hardness eta, Coulomb coefficient gam, 0 < 2·gam < eta), with ground-state charge qst and Born–Oppenheimer energy UBO. Replacing −gam·q² by its tangent at an auxiliary charge n > 0 gives the linearised energy, with minimiser qn and minimum Un (shadow potential). The residual is qn − n.

Static data: n = a, b give qn = y1, y2; w is Un(a) − Un(b). SF is the residuals' sum, PF = y1·b − y2·a; sF, gF, qF are the inferred slope 2·gam/eta, gam and qst.

In the last theorem only, x is that slope, w is gam, and a bias modulating chi is assumed to make n oscillate by a·cos(Ωt) and the residual, in antiphase, by −b·cos(Ωt).
-/

open Real

namespace ShadowPotentialAndKernelOfA

/-- The derivative of the full energy with respect to the charge q vanishes at qst = chi/(eta − 2·gam). -/
theorem full_energy_stationary_at_ground_state_charge (chi eta gam qst : ℝ) (hchi : 0 < chi) (heta : 0 < eta) (hgam : 0 < gam)
    (hne : eta - 2 * gam ≠ 0) (eqst : qst = chi / (eta - 2 * gam)) :
    deriv (fun q ↦ (-chi) * q + eta * q ^ 2 / 2 - gam * q ^ 2) qst = 0 := by
  subst eqst
  have hder : HasDerivAt (fun q ↦ (-chi) * q + eta * q ^ 2 / 2 - gam * q ^ 2) _ (chi / (eta - 2 * gam)) :=
    (((hasDerivAt_id' _).const_mul (-chi)).fun_add ((((hasDerivAt_id' _).fun_pow 2).const_mul eta).div_const 2)).fun_sub (((hasDerivAt_id' _).fun_pow 2).const_mul gam)
  rw [hder.deriv]
  grind

/-- The full energy at the ground-state charge, without the q-independent terms, is UBO = −chi²/(2·(eta − 2·gam)). -/
theorem born_oppenheimer_energy_closed_form (chi eta gam qst UBO : ℝ) (hchi : 0 < chi) (heta : 0 < eta) (hgam : 0 < gam)
    (hne : eta - 2 * gam ≠ 0) (hne1 : 2 * (eta - 2 * gam) ≠ 0)
    (eqst : qst = chi / (eta - 2 * gam))
    (eUBO : UBO = (-chi) * qst + eta * qst ^ 2 / 2 - gam * qst ^ 2) :
    UBO = (-chi ^ 2) / (2 * (eta - 2 * gam)) := by
  subst eUBO eqst
  field_simp
  ring

/-- At fixed auxiliary charge n, the derivative of the linearised energy with respect to q vanishes at qn = (chi + 2·gam·n)/eta. -/
theorem linearised_energy_stationary_at_qn (chi eta gam n qn : ℝ) (hchi : 0 < chi) (heta : 0 < eta) (hgam : 0 < gam) (hn : 0 < n)
    (eqn : qn = (chi + 2 * gam * n) / eta) :
    deriv (fun q ↦ (-chi) * q + eta * q ^ 2 / 2 - gam * (2 * q * n - n ^ 2)) qn = 0 := by
  subst eqn
  have hder : HasDerivAt (fun q ↦ (-chi) * q + eta * q ^ 2 / 2 - gam * (2 * q * n - n ^ 2)) _ ((chi + 2 * gam * n) / eta) :=
    (((hasDerivAt_id' _).const_mul (-chi)).fun_add ((((hasDerivAt_id' _).fun_pow 2).const_mul eta).div_const 2)).fun_sub (((((hasDerivAt_id' _).const_mul 2).mul_const n).sub_const (n ^ 2)).const_mul gam)
  rw [hder.deriv]
  grind

/-- The derivative of the shadow potential with respect to n, including the dependence of qn on n, is −2·gam times the residual qn − n. -/
theorem shadow_potential_derivative_proportional_to_residual (chi eta gam n qn : ℝ) (hchi : 0 < chi) (heta : 0 < eta) (hgam : 0 < gam) (hn : 0 < n)
    (eqn : qn = (chi + 2 * gam * n) / eta) :
    deriv (fun n ↦ (-chi) * ((chi + 2 * gam * n) / eta) + eta * ((chi + 2 * gam * n) / eta) ^ 2 / 2 - gam * (2 * ((chi + 2 * gam * n) / eta) * n - n ^ 2)) n = (-2) * gam * (qn - n) := by
  subst eqn
  have hder : HasDerivAt (fun n ↦ (-chi) * ((chi + 2 * gam * n) / eta) + eta * ((chi + 2 * gam * n) / eta) ^ 2 / 2 - gam * (2 * ((chi + 2 * gam * n) / eta) * n - n ^ 2)) _ n :=
    ((((((hasDerivAt_id' _).const_mul (2 * gam)).const_add chi).div_const eta).const_mul (-chi)).fun_add (((((((hasDerivAt_id' _).const_mul (2 * gam)).const_add chi).div_const eta).fun_pow 2).const_mul eta).div_const 2)).fun_sub ((((((((hasDerivAt_id' _).const_mul (2 * gam)).const_add chi).div_const eta).const_mul 2).fun_mul (hasDerivAt_id' _)).fun_sub ((hasDerivAt_id' _).fun_pow 2)).const_mul gam)
  rw [hder.deriv]
  grind

/-- The shadow potential minus the Born–Oppenheimer energy equals gam·(qn − n)²/(1 − 2·gam/eta). -/
theorem shadow_potential_error_quadratic_in_residual (chi eta gam n qst UBO qn Un : ℝ) (hchi : 0 < chi) (heta : 0 < eta) (hgam : 0 < gam)
    (hn : 0 < n) (hne : eta - 2 * gam ≠ 0) (hne1 : 1 - 2 * gam / eta ≠ 0)
    (eqst : qst = chi / (eta - 2 * gam))
    (eUBO : UBO = (-chi) * qst + eta * qst ^ 2 / 2 - gam * qst ^ 2)
    (eqn : qn = (chi + 2 * gam * n) / eta)
    (eUn : Un = (-chi) * qn + eta * qn ^ 2 / 2 - gam * (2 * qn * n - n ^ 2)) :
    Un - UBO = gam * (qn - n) ^ 2 / (1 - 2 * gam / eta) := by
  subst eUn eqn eUBO eqst
  field_simp
  ring

/-- The kernel, the reciprocal of the derivative of the residual with respect to n, equals −1/(1 − 2·gam/eta). -/
theorem kernel_closed_form (chi eta gam n : ℝ) (hchi : 0 < chi) (heta : 0 < eta) (hgam : 0 < gam) (hn : 0 < n)
    (hne : deriv (fun n ↦ (chi + 2 * gam * n) / eta - n) n ≠ 0)
    (hne1 : 1 - 2 * gam / eta ≠ 0) :
    1 / deriv (fun n ↦ (chi + 2 * gam * n) / eta - n) n = (-1) / (1 - 2 * gam / eta) := by
  have hder : HasDerivAt (fun n ↦ (chi + 2 * gam * n) / eta - n) _ n :=
    ((((hasDerivAt_id' _).const_mul (2 * gam)).const_add chi).div_const eta).fun_sub (hasDerivAt_id' _)
  rw [hder.deriv]
  grind

/-- The residual divided by its derivative with respect to n equals n − qst, the offset of the auxiliary charge from the ground-state charge. -/
theorem kernel_times_residual_eq_offset_from_ground_state (chi eta gam n qn qst : ℝ) (hchi : 0 < chi) (heta : 0 < eta) (hgam : 0 < gam)
    (hn : 0 < n) (hne : eta - 2 * gam ≠ 0)
    (hne1 : deriv (fun n ↦ (chi + 2 * gam * n) / eta - n) n ≠ 0)
    (eqn : qn = (chi + 2 * gam * n) / eta) (eqst : qst = chi / (eta - 2 * gam)) :
    (qn - n) / deriv (fun n ↦ (chi + 2 * gam * n) / eta - n) n = n - qst := by
  subst eqst eqn
  have hder : HasDerivAt (fun n ↦ (chi + 2 * gam * n) / eta - n) _ n :=
    ((((hasDerivAt_id' _).const_mul (2 * gam)).const_add chi).div_const eta).fun_sub (hasDerivAt_id' _)
  rw [hder.deriv]
  grind

/-- The derivative of the inferred Coulomb coefficient gF = w/(SF·(b − a)) with respect to the reading y1, divided by gF, is −1/SF. Here SF = y1 + y2 − a − b varies with y1. -/
theorem inferred_coulomb_coefficient_relative_sensitivity_to_first_reading (y1 y2 w a b SF gF : ℝ) (hy1 : 0 < y1) (hy2 : 0 < y2) (hw : 0 < w) (ha : 0 < a)
    (hb : 0 < b) (hne : SF * (b - a) ≠ 0) (hne1 : gF ≠ 0)
    (hne2 : (y1 + y2 - a - b) * (b - a) ≠ 0) (hne3 : SF ≠ 0) (eSF : SF = y1 + y2 - a - b)
    (egF : gF = w / (SF * (b - a))) :
    deriv (fun y1 ↦ w / ((y1 + y2 - a - b) * (b - a))) y1 / gF = (-1) / SF := by
  subst egF eSF
  have hder : HasDerivAt (fun y1 ↦ w / ((y1 + y2 - a - b) * (b - a))) _ y1 :=
    (hasDerivAt_const _ w).fun_div (((((hasDerivAt_id' _).add_const y2).sub_const a).sub_const b).mul_const (b - a)) hne2
  rw [hder.deriv]
  grind

/-- As functions of the two readings y1 and y2, the inferred slope (y2 − y1)/(b − a) and the inferred Coulomb coefficient w/((y1 + y2 − a − b)·(b − a)) have orthogonal gradients. -/
theorem inferred_slope_and_coulomb_coefficient_gradients_orthogonal (y1 y2 w a b : ℝ) (hy1 : 0 < y1) (hy2 : 0 < y2) (hw : 0 < w) (ha : 0 < a) (hb : 0 < b)
    (hne : b - a ≠ 0) (hne1 : (y1 + y2 - a - b) * (b - a) ≠ 0) :
    deriv (fun y1 ↦ (y2 - y1) / (b - a)) y1 * deriv (fun y1 ↦ w / ((y1 + y2 - a - b) * (b - a))) y1 + deriv (fun y2 ↦ (y2 - y1) / (b - a)) y2 * deriv (fun y2 ↦ w / ((y1 + y2 - a - b) * (b - a))) y2 = 0 := by
  have hder1 : HasDerivAt (fun y1 ↦ (y2 - y1) / (b - a)) _ y1 :=
    ((hasDerivAt_id' _).const_sub y2).div_const (b - a)
  have hder2 : HasDerivAt (fun y1 ↦ w / ((y1 + y2 - a - b) * (b - a))) _ y1 :=
    (hasDerivAt_const _ w).fun_div (((((hasDerivAt_id' _).add_const y2).sub_const a).sub_const b).mul_const (b - a)) hne1
  have hder3 : HasDerivAt (fun y2 ↦ (y2 - y1) / (b - a)) _ y2 :=
    ((hasDerivAt_id' _).sub_const y1).div_const (b - a)
  have hder4 : HasDerivAt (fun y2 ↦ w / ((y1 + y2 - a - b) * (b - a))) _ y2 :=
    (hasDerivAt_const _ w).fun_div (((((hasDerivAt_id' _).const_add y1).sub_const a).sub_const b).mul_const (b - a)) hne1
  rw [hder1.deriv, hder2.deriv, hder3.deriv, hder4.deriv]
  ring

/-- The derivative of the inferred ground-state charge qF = PF/((b − a)·(1 − sF)) with respect to the reading y1, on which PF and sF both depend, is (b − qF)/((b − a)·(1 − sF)). -/
theorem inferred_ground_state_charge_sensitivity_to_first_reading (y1 y2 a b PF sF qF : ℝ) (hy1 : 0 < y1) (hy2 : 0 < y2) (ha : 0 < a) (hb : 0 < b)
    (hne : b - a ≠ 0) (hne1 : (b - a) * (1 - sF) ≠ 0)
    (hne2 : (b - a) * (1 - (y2 - y1) / (b - a)) ≠ 0) (ePF : PF = y1 * b - y2 * a)
    (esF : sF = (y2 - y1) / (b - a)) (eqF : qF = PF / ((b - a) * (1 - sF))) :
    deriv (fun y1 ↦ (y1 * b - y2 * a) / ((b - a) * (1 - (y2 - y1) / (b - a)))) y1 = (b - qF) / ((b - a) * (1 - sF)) := by
  subst eqF esF ePF
  have hder : HasDerivAt (fun y1 ↦ (y1 * b - y2 * a) / ((b - a) * (1 - (y2 - y1) / (b - a)))) _ y1 :=
    (((hasDerivAt_id' _).mul_const b).sub_const (y2 * a)).fun_div (((((hasDerivAt_id' _).const_sub y2).div_const (b - a)).const_sub 1).const_mul (b - a)) hne2
  rw [hder.deriv]
  grind

/-- The derivative of the inferred ground-state charge qF with respect to the reading y2 is (qF − a)/((b − a)·(1 − sF)). -/
theorem inferred_ground_state_charge_sensitivity_to_second_reading (y1 y2 a b PF sF qF : ℝ) (hy1 : 0 < y1) (hy2 : 0 < y2) (ha : 0 < a) (hb : 0 < b)
    (hne : b - a ≠ 0) (hne1 : (b - a) * (1 - sF) ≠ 0)
    (hne2 : (b - a) * (1 - (y2 - y1) / (b - a)) ≠ 0) (ePF : PF = y1 * b - y2 * a)
    (esF : sF = (y2 - y1) / (b - a)) (eqF : qF = PF / ((b - a) * (1 - sF))) :
    deriv (fun y2 ↦ (y1 * b - y2 * a) / ((b - a) * (1 - (y2 - y1) / (b - a)))) y2 = (qF - a) / ((b - a) * (1 - sF)) := by
  subst eqF esF ePF
  have hder : HasDerivAt (fun y2 ↦ (y1 * b - y2 * a) / ((b - a) * (1 - (y2 - y1) / (b - a)))) _ y2 :=
    (((hasDerivAt_id' _).mul_const a).const_sub (y1 * b)).fun_div (((((hasDerivAt_id' _).sub_const y1).div_const (b - a)).const_sub 1).const_mul (b - a)) hne2
  rw [hder.deriv]
  grind

/-- The expression (2·w/x)·((1 − x)·a − b) for the modulation amplitude of chi has derivative −2·w·(a − b)/x² with respect to the slope x, at fixed w, a and b. Here w is the Coulomb coefficient, a is the amplitude of n, and b is the amplitude of n − qn (minus the residual), taken to oscillate in phase with n. -/
theorem predicted_bias_amplitude_sensitivity_to_slope (x w a b : ℝ) (hx : 0 < x) (hw : 0 < w) (ha : 0 < a) (hb : 0 < b) :
    deriv (fun x ↦ 2 * w / x * ((1 - x) * a - b)) x = (-2) * w * (a - b) / x ^ 2 := by
  have hder : HasDerivAt (fun x ↦ 2 * w / x * ((1 - x) * a - b)) _ x :=
    ((hasDerivAt_const _ (2 * w)).fun_div (hasDerivAt_id' _) (by positivity)).fun_mul ((((hasDerivAt_id' _).const_sub 1).mul_const a).sub_const b)
  rw [hder.deriv]
  field_simp
  ring

end ShadowPotentialAndKernelOfA
